import Mathlib

/-!
# Phase-averaged transmission through two grain boundaries

A single electronic mode in a metal line crosses two grain boundaries in series. Transport is phase-coherent and elastic, and no flux is lost. The transmission probabilities of the first and second boundary are p and q, both positive and at most 1, so the reflection probabilities are 1 − p and 1 − q. The phase gathered in one round trip between the boundaries is uniformly distributed, and p and q do not depend on it. Averaging over this phase leaves a geometric series of path probabilities, with the sum ⟨T⟩ = p·q / (1 − (1 − p)·(1 − q)). This formula for the average transmission ⟨T⟩ is taken as given here. Its reciprocal appears below as (p + q − p·q)/(p·q).
-/

open Real

namespace PhaseAveragedTransmissionThroughTwoGrain

/-- One minus the product of the two reflection probabilities equals the sum of the two transmission probabilities minus their product. -/
theorem one_sub_reflection_product_eq_transmission_sum_sub_product (p q : ℝ) (hp : 0 < p) (hq : 0 < q) :
    1 - (1 - p) * (1 - q) = p + q - p * q := by
  ring

/-- The reciprocal of the phase-averaged transmission, minus one, equals the sum of the two boundaries' ratios of reflection to transmission probability. -/
theorem inv_average_transmission_sub_one_eq_sum_of_ratios (p q : ℝ) (hp : 0 < p) (hq : 0 < q) :
    (p + q - p * q) / (p * q) - 1 = (1 - p) / p + (1 - q) / q := by
  field_simp
  ring

end PhaseAveragedTransmissionThroughTwoGrain
